import Mathlib

/-!
# Inverting nearest-neighbour thermal crosstalk in an infinite heater array

In an infinite row of waveguides with identical heaters, the command θ(j) is the phase heater j alone gives its own guide. Phases add linearly, and each heater gives a fraction x of its phase to each nearest neighbour and nothing to other guides, with 0 < x < 1/2. Guide j thus has phase θ(j) + x(θ(j−1) + θ(j+1)).

Write sx = √(1 − 4x²) and rx = (1 − sx)/(2x). The bounded commands giving unit phase on guide 0 and zero elsewhere are g(n) = (1/sx)(−rx)^|n|, so 1/sx is the central command and rx the positive decay ratio. Summed as geometric series, the commands total (1 − rx)/(sx(1 + rx)) and their magnitudes total (1 + rx)/(sx(1 − rx)). The theorems are algebraic identities for these closed forms.
-/

open Real

namespace InvertingNearestNeighbourThermalCrosstalkIn

/-- For x > 0 and sx ≠ 0, the phase (1/sx)(1 − 2x·rx) that guide 0 receives from its own command 1/sx and the two neighbouring commands −rx/sx equals 1. -/
theorem central_guide_has_unit_phase (x sx rx : ℝ) (hx : 0 < x) (hne : sx ≠ 0) (esx : sx = √(1 - 4 * x ^ 2))
    (erx : rx = (1 - sx) / (2 * x)) :
    1 / sx * (1 - 2 * x * rx) = 1 := by
  subst erx esx
  field_simp
  ring

/-- For x > 0, the closed form (1 − rx)/(sx(1 + rx)) for the sum of the commands equals 1/(1 + 2x), provided sx(1 + rx) is nonzero. -/
theorem command_sum_closed_form_eq (x sx rx : ℝ) (hx : 0 < x) (hne : sx * (1 + rx) ≠ 0) (esx : sx = √(1 - 4 * x ^ 2))
    (erx : rx = (1 - sx) / (2 * x)) :
    (1 - rx) / (sx * (1 + rx)) = 1 / (1 + 2 * x) := by
  subst erx esx
  grind

/-- For x > 0, the closed form (1 + rx)/(sx(1 − rx)) for the sum of the command magnitudes equals 1/(1 − 2x), provided both denominators are nonzero. -/
theorem command_magnitude_sum_closed_form_eq (x sx rx : ℝ) (hx : 0 < x) (hne : sx * (1 - rx) ≠ 0) (hne1 : 1 - 2 * x ≠ 0)
    (esx : sx = √(1 - 4 * x ^ 2)) (erx : rx = (1 - sx) / (2 * x)) :
    (1 + rx) / (sx * (1 - rx)) = 1 / (1 - 2 * x) := by
  subst erx esx
  grind

end InvertingNearestNeighbourThermalCrosstalkIn
